import Mathlib

/-!
# Onset of a gas discharge with a resistive cathode: voltage rises, field profile and sensitivities

A steady one-dimensional discharge in a plane gap has an ohmic cathode layer. Electrons ionize at the rate A·p·exp(−B·p/E) per length (pressure p, field E); each ion reaching the cathode releases γ electrons. Only ions, with constant mobility, supply space charge.

Above onset, the source voltage is taken to rise by rs·j − Cs·j² at current density j: rs is the cathode's area resistance, −Cs·j² the gap voltage change. J is the lower of two current densities, J and 2J.

u is the distance from the anode divided by the gap length. Bp is one symbol, for ln(1 + 1/γ). To lowest order, the space-charge field has the profile u − 1/2 + exp(−Bp·u)/Bp, up to a scale factor and an additive constant.

s1 and s2 are the onset voltages at pressures P1 and P2, bs is B times the gap length, es1 = bs·P1/s1 and es2 = bs·P2/s2.
-/

open Real

namespace OnsetOfAGasDischargeWith

/-- Twice the source voltage rise at J minus the rise at 2J equals 2·Cs·J². The ohmic contribution cancels. -/
theorem voltage_rises_isolate_quadratic_term (rs Cs J : ℝ) (hrs : 0 < rs) (hCs : 0 < Cs) (hJ : 0 < J) :
    2 * (rs * J - Cs * J ^ 2) - (2 * rs * J - 4 * Cs * J ^ 2) = 2 * Cs * J ^ 2 := by
  ring

/-- Four times the source voltage rise at J minus the rise at 2J equals 2·rs·J. The quadratic contribution of the gap cancels. -/
theorem voltage_rises_isolate_ohmic_term (rs Cs J : ℝ) (hrs : 0 < rs) (hCs : 0 < Cs) (hJ : 0 < J) :
    4 * (rs * J - Cs * J ^ 2) - (2 * rs * J - 4 * Cs * J ^ 2) = 2 * rs * J := by
  ring

/-- The derivative of the field profile with respect to u equals the ion fraction of the current, 1 − exp(−Bp·u), with both sides divided by Bp. -/
theorem field_profile_slope_eq_ion_current_fraction (Bp u : ℝ) (hBp : 0 < Bp) (hu : 0 < u) :
    deriv (fun u ↦ u - 1 / 2 + exp ((-Bp) * u) / Bp) u / Bp = (1 - exp ((-Bp) * u)) / Bp := by
  have hder : HasDerivAt (fun u ↦ u - 1 / 2 + exp ((-Bp) * u) / Bp) _ u :=
    ((hasDerivAt_id' _).sub_const (1 / 2)).fun_add (((hasDerivAt_id' _).const_mul (-Bp)).exp.div_const Bp)
  rw [hder.deriv]
  field_simp
  ring

/-- The derivative of es2 with respect to s2, times s2, equals es1·es2/ln(P2/P1). The other onset voltage and both pressures are held fixed. -/
theorem sensitivity_of_es2_to_second_onset_voltage (s1 s2 P1 P2 bs es1 es2 : ℝ) (hs1 : 0 < s1) (hs2 : 0 < s2) (hP1 : 0 < P1) (hP2 : 0 < P2)
    (hne : P2 / s2 - P1 / s1 ≠ 0) (hne1 : log (P2 / P1) ≠ 0)
    (ebs : bs = log (P2 / P1) / (P2 / s2 - P1 / s1)) (ees1 : es1 = bs * P1 / s1)
    (ees2 : es2 = bs * P2 / s2) :
    deriv (fun s2 ↦ log (P2 / P1) / (P2 / s2 - P1 / s1) * P2 / s2) s2 * s2 = es1 * es2 / log (P2 / P1) := by
  subst ees2 ees1 ebs
  have hder : HasDerivAt (fun s2 ↦ log (P2 / P1) / (P2 / s2 - P1 / s1) * P2 / s2) _ s2 :=
    (((hasDerivAt_const _ (log (P2 / P1))).fun_div (((hasDerivAt_const _ P2).fun_div (hasDerivAt_id' _) (by positivity)).sub_const (P1 / s1)) hne).mul_const P2).fun_div (hasDerivAt_id' _) (by positivity)
  rw [hder.deriv]
  field_simp
  ring

/-- The derivative of es2 with respect to s1, times s1, equals −es1·es2/ln(P2/P1). The other onset voltage and both pressures are held fixed. -/
theorem sensitivity_of_es2_to_first_onset_voltage (s1 s2 P1 P2 bs es1 es2 : ℝ) (hs1 : 0 < s1) (hs2 : 0 < s2) (hP1 : 0 < P1) (hP2 : 0 < P2)
    (hne : P2 / s2 - P1 / s1 ≠ 0) (hne1 : log (P2 / P1) ≠ 0)
    (ebs : bs = log (P2 / P1) / (P2 / s2 - P1 / s1)) (ees1 : es1 = bs * P1 / s1)
    (ees2 : es2 = bs * P2 / s2) :
    deriv (fun s1 ↦ log (P2 / P1) / (P2 / s2 - P1 / s1) * P2 / s2) s1 * s1 = (-es1) * es2 / log (P2 / P1) := by
  subst ees2 ees1 ebs
  have hder : HasDerivAt (fun s1 ↦ log (P2 / P1) / (P2 / s2 - P1 / s1) * P2 / s2) _ s1 :=
    (((hasDerivAt_const _ (log (P2 / P1))).fun_div (((hasDerivAt_const _ P1).fun_div (hasDerivAt_id' _) (by positivity)).const_sub (P2 / s2)) hne).mul_const P2).div_const s2
  rw [hder.deriv]
  field_simp
  ring

/-- The relative change of bs per relative change of the onset voltage s1 is −es1/ln(P2/P1), with s2 and both pressures held fixed. -/
theorem relative_sensitivity_of_bs_to_first_onset_voltage (s1 s2 P1 P2 bs es1 : ℝ) (hs1 : 0 < s1) (hs2 : 0 < s2) (hP1 : 0 < P1) (hP2 : 0 < P2)
    (hne : P2 / s2 - P1 / s1 ≠ 0) (hne1 : bs ≠ 0) (hne2 : log (P2 / P1) ≠ 0)
    (ebs : bs = log (P2 / P1) / (P2 / s2 - P1 / s1)) (ees1 : es1 = bs * P1 / s1) :
    deriv (fun s1 ↦ log (P2 / P1) / (P2 / s2 - P1 / s1)) s1 * s1 / bs = (-es1) / log (P2 / P1) := by
  subst ees1 ebs
  have hder : HasDerivAt (fun s1 ↦ log (P2 / P1) / (P2 / s2 - P1 / s1)) _ s1 :=
    (hasDerivAt_const _ (log (P2 / P1))).fun_div (((hasDerivAt_const _ P1).fun_div (hasDerivAt_id' _) (by positivity)).const_sub (P2 / s2)) hne
  rw [hder.deriv]
  field_simp
  ring

/-- The relative change of bs per relative change of the onset voltage s2 is es2/ln(P2/P1), with s1 and both pressures held fixed. -/
theorem relative_sensitivity_of_bs_to_second_onset_voltage (s1 s2 P1 P2 bs es2 : ℝ) (hs1 : 0 < s1) (hs2 : 0 < s2) (hP1 : 0 < P1) (hP2 : 0 < P2)
    (hne : P2 / s2 - P1 / s1 ≠ 0) (hne1 : bs ≠ 0) (hne2 : log (P2 / P1) ≠ 0)
    (ebs : bs = log (P2 / P1) / (P2 / s2 - P1 / s1)) (ees2 : es2 = bs * P2 / s2) :
    deriv (fun s2 ↦ log (P2 / P1) / (P2 / s2 - P1 / s1)) s2 * s2 / bs = es2 / log (P2 / P1) := by
  subst ees2 ebs
  have hder : HasDerivAt (fun s2 ↦ log (P2 / P1) / (P2 / s2 - P1 / s1)) _ s2 :=
    (hasDerivAt_const _ (log (P2 / P1))).fun_div (((hasDerivAt_const _ P2).fun_div (hasDerivAt_id' _) (by positivity)).sub_const (P1 / s1)) hne
  rw [hder.deriv]
  field_simp
  ring

end OnsetOfAGasDischargeWith
